import Mathlib

/-!
# Weak-collider efficiency of low-pressure dissociation with exponential energy steps

A molecule in a bath gas dissociates once a collision lifts it above threshold (low-pressure limit). Assumed are an energy-independent collision frequency, a constant density of states, a deep well and exponential energy steps obeying detailed balance.

Here t = k_BT is the thermal energy, a the mean downward step and b = at/(a+t) the mean upward step; the mean over all collisions is b − a. The efficiency β = (a/(a+t))², called z in the last theorem, is the steady rate coefficient divided by that for strong collisions. An undepleted Boltzmann population gives β₁ = a/(a+2t).

L and U, arbitrary reals in the theorem, stand for the integrals of exp(−(x−y)/a)g(y) over y < x and of exp(−(y−x)/b)g(y) over x < y < 0. Here x and y are energies measured from threshold, and g is the population relative to equilibrium. The theorems are algebra and calculus steps.
-/

open Real

namespace WeakColliderEfficiencyOfLowPressure

/-- The combination L/a² + U/b² from the twice-differentiated master equation equals (U/b − L/a)/t + (L + U)/(ab). -/
theorem regroup_master_equation_integrals (a t L U b : ℝ) (ha : 0 < a) (ht : 0 < t) (eb : b = a * t / (a + t)) :
    L / a ^ 2 + U / b ^ 2 = (U / b - L / a) / t + (L + U) / (a * b) := by
  subst eb
  field_simp
  ring

/-- The expression b(a − b)/(at), which the steady flux across the threshold gives for the efficiency, equals (a/(a+t))². -/
theorem steady_flux_expression_eq_square (a t b : ℝ) (ha : 0 < a) (ht : 0 < t) (eb : b = a * t / (a + t)) :
    b * (a - b) / (a * t) = (a / (a + t)) ^ 2 := by
  subst eb
  field_simp
  ring

/-- The ratio of the steady efficiency (a/(a+t))² to the undepleted efficiency a/(a+2t) is 1 − (t/(a+t))². -/
theorem steady_to_undepleted_efficiency_ratio (a t : ℝ) (ha : 0 < a) (ht : 0 < t) :
    (a / (a + t)) ^ 2 / (a / (a + 2 * t)) = 1 - (t / (a + t)) ^ 2 := by
  field_simp
  ring

/-- The product of a/(a+b) and a/(a+t), the expression for the probability that one collision takes a molecule from a thermal start above threshold to below it, equals the undepleted efficiency a/(a+2t). -/
theorem first_step_expression_eq_undepleted_efficiency (a t b : ℝ) (ha : 0 < a) (ht : 0 < t) (eb : b = a * t / (a + t)) :
    a / (a + b) * a / (a + t) = a / (a + 2 * t) := by
  subst eb
  field_simp
  ring

/-- With √β = a/(a+t), the quantity β/(1 − √β) equals (a − b)/t, the mean energy loss over all collisions divided by the thermal energy. -/
theorem efficiency_in_terms_of_mean_energy_loss (a t b : ℝ) (ha : 0 < a) (ht : 0 < t) (hne : 1 - a / (a + t) ≠ 0)
    (eb : b = a * t / (a + t)) :
    (a / (a + t)) ^ 2 / (1 - a / (a + t)) = (a - b) / t := by
  subst eb
  grind

/-- For an efficiency 0 < z < 1, the fitted downward step in units of t is √z/(1 − √z). The derivative of the logarithm of this expression with respect to z, multiplied by z, equals 1/(2(1 − √z)). -/
theorem log_sensitivity_of_fitted_step_to_efficiency (z : ℝ) (hz : 0 < z) (hne : 1 - √z ≠ 0) (hne1 : 2 * (1 - √z) ≠ 0) :
    z * deriv (fun z ↦ log (√z / (1 - √z))) z = 1 / (2 * (1 - √z)) := by
  have hder : HasDerivAt (fun z ↦ log (√z / (1 - √z))) _ z :=
    (((hasDerivAt_id' _).sqrt (by positivity)).fun_div (((hasDerivAt_id' _).sqrt (by positivity)).const_sub 1) hne).log (by positivity)
  rw [hder.deriv]
  field_simp
  rw [Real.sq_sqrt (by positivity)]
  ring

end WeakColliderEfficiencyOfLowPressure
